import Mathlib

/-!
# Strain in a coherent dot with the elastic constants of its matrix

A dot sits coherently in an infinite, elastically isotropic matrix with the same Lamé constants lam and mu, both taken positive. The misfit e0 > 0 is the lattice constant of the dot minus that of the matrix, divided by that of the matrix. Hooke's law holds, with strains to first order. Total strain is measured from the unstrained matrix lattice; elastic strain inside the dot is total strain minus e0 along each axis. Poisson's ratio is nuS, and qS = (3·lam + 2·mu)/(lam + 2·mu)·e0 is the trace of the total strain inside. For a spherical dot, Rs is the radius, r the distance from the centre, uin and uout the radial displacements inside and outside, and srin the radial stress inside.
-/

open Real

namespace StrainInACoherentDotWith

/-- The trace of the total strain inside the dot, given by the Lamé constants and the misfit, equals (1 + ν)/(1 − ν) times the misfit, where ν is Poisson's ratio. -/
theorem total_strain_trace_from_poisson_ratio (lam mu e0 nuS qS : ℝ) (hlam : 0 < lam) (hmu : 0 < mu) (he0 : 0 < e0) (hne : 1 - nuS ≠ 0)
    (enuS : nuS = lam / (2 * (lam + mu)))
    (eqS : qS = (3 * lam + 2 * mu) / (lam + 2 * mu) * e0) :
    qS = (1 + nuS) / (1 - nuS) * e0 := by
  subst eqS enuS
  grind

/-- The trace of the elastic strain inside the dot, qS − 3·e0, equals −2(1 − 2ν)/(1 − ν) times the misfit, where ν is Poisson's ratio. -/
theorem elastic_strain_trace_inside_dot (lam mu e0 nuS qS : ℝ) (hlam : 0 < lam) (hmu : 0 < mu) (he0 : 0 < e0) (hne : 1 - nuS ≠ 0)
    (enuS : nuS = lam / (2 * (lam + mu)))
    (eqS : qS = (3 * lam + 2 * mu) / (lam + 2 * mu) * e0) :
    qS - 3 * e0 = (-2) * e0 * (1 - 2 * nuS) / (1 - nuS) := by
  subst eqS enuS
  grind

/-- The elastic strain normal to the plane of a very flat dot, qS − e0, equals 2ν/(1 − ν) times the misfit, where ν is Poisson's ratio. -/
theorem flat_dot_normal_strain_from_poisson_ratio (lam mu e0 nuS qS : ℝ) (hlam : 0 < lam) (hmu : 0 < mu) (he0 : 0 < e0) (hne : 1 - nuS ≠ 0)
    (enuS : nuS = lam / (2 * (lam + mu)))
    (eqS : qS = (3 * lam + 2 * mu) / (lam + 2 * mu) * e0) :
    qS - e0 = 2 * nuS * e0 / (1 - nuS) := by
  subst eqS enuS
  grind

/-- With elastic strains of −e0 along both in-plane axes and qS − e0 along the normal, the normal stress in a very flat dot is zero. -/
theorem flat_dot_normal_stress_eq_zero (lam mu e0 qS : ℝ) (hlam : 0 < lam) (hmu : 0 < mu) (he0 : 0 < e0)
    (eqS : qS = (3 * lam + 2 * mu) / (lam + 2 * mu) * e0) :
    lam * ((-2) * e0 + (qS - e0)) + 2 * mu * (qS - e0) = 0 := by
  subst eqS
  field_simp
  ring

/-- The radial stress given by the displacement field inside a spherical dot equals, at every r, the radial stress that the outside field gives at the surface of the sphere. -/
theorem sphere_radial_stress_inside_eq_outside_at_surface (lam mu e0 r Rs qS uin srin : ℝ) (hlam : 0 < lam) (hmu : 0 < mu) (he0 : 0 < e0)
    (hr : 0 < r) (hRs : 0 < Rs) (eqS : qS = (3 * lam + 2 * mu) / (lam + 2 * mu) * e0)
    (euin : uin = qS * r / 3)
    (esrin : srin = lam * (deriv (fun r ↦ (3 * lam + 2 * mu) / (lam + 2 * mu) * e0 * r / 3) r + 2 * uin / r - 3 * e0) + 2 * mu * (deriv (fun r ↦ (3 * lam + 2 * mu) / (lam + 2 * mu) * e0 * r / 3) r - e0)) :
    srin = lam * (deriv (fun r ↦ (3 * lam + 2 * mu) / (lam + 2 * mu) * e0 * Rs ^ 3 / (3 * r ^ 2)) Rs + 2 * ((3 * lam + 2 * mu) / (lam + 2 * mu) * e0 * Rs ^ 3 / (3 * Rs ^ 2)) / Rs) + 2 * mu * deriv (fun r ↦ (3 * lam + 2 * mu) / (lam + 2 * mu) * e0 * Rs ^ 3 / (3 * r ^ 2)) Rs := by
  subst esrin euin eqS
  have hder1 : HasDerivAt (fun r ↦ (3 * lam + 2 * mu) / (lam + 2 * mu) * e0 * r / 3) _ r :=
    ((hasDerivAt_id' _).const_mul ((3 * lam + 2 * mu) / (lam + 2 * mu) * e0)).div_const 3
  have hder2 : HasDerivAt (fun r ↦ (3 * lam + 2 * mu) / (lam + 2 * mu) * e0 * Rs ^ 3 / (3 * r ^ 2)) _ Rs :=
    (hasDerivAt_const _ ((3 * lam + 2 * mu) / (lam + 2 * mu) * e0 * Rs ^ 3)).fun_div (((hasDerivAt_id' _).fun_pow 2).const_mul 3) (by positivity)
  rw [hder1.deriv, hder2.deriv]
  field_simp
  ring

/-- The radial strain given by the displacement field outside a spherical dot is −(2·qS/3)(Rs/r)³. -/
theorem sphere_radial_strain_outside (lam mu e0 r Rs qS : ℝ) (hlam : 0 < lam) (hmu : 0 < mu) (he0 : 0 < e0) (hr : 0 < r)
    (hRs : 0 < Rs) (eqS : qS = (3 * lam + 2 * mu) / (lam + 2 * mu) * e0) :
    deriv (fun r ↦ (3 * lam + 2 * mu) / (lam + 2 * mu) * e0 * Rs ^ 3 / (3 * r ^ 2)) r = (-2) * qS / 3 * (Rs / r) ^ 3 := by
  subst eqS
  have hder : HasDerivAt (fun r ↦ (3 * lam + 2 * mu) / (lam + 2 * mu) * e0 * Rs ^ 3 / (3 * r ^ 2)) _ r :=
    (hasDerivAt_const _ ((3 * lam + 2 * mu) / (lam + 2 * mu) * e0 * Rs ^ 3)).fun_div (((hasDerivAt_id' _).fun_pow 2).const_mul 3) (by positivity)
  rw [hder.deriv]
  field_simp
  ring

/-- For the displacement field outside a spherical dot, the radial strain and the two equal tangential strains add up to zero. -/
theorem sphere_strain_trace_outside_eq_zero (lam mu e0 r Rs qS uout : ℝ) (hlam : 0 < lam) (hmu : 0 < mu) (he0 : 0 < e0) (hr : 0 < r)
    (hRs : 0 < Rs) (eqS : qS = (3 * lam + 2 * mu) / (lam + 2 * mu) * e0)
    (euout : uout = qS * Rs ^ 3 / (3 * r ^ 2)) :
    deriv (fun r ↦ (3 * lam + 2 * mu) / (lam + 2 * mu) * e0 * Rs ^ 3 / (3 * r ^ 2)) r + 2 * uout / r = 0 := by
  subst euout eqS
  have hder : HasDerivAt (fun r ↦ (3 * lam + 2 * mu) / (lam + 2 * mu) * e0 * Rs ^ 3 / (3 * r ^ 2)) _ r :=
    (hasDerivAt_const _ ((3 * lam + 2 * mu) / (lam + 2 * mu) * e0 * Rs ^ 3)).fun_div (((hasDerivAt_id' _).fun_pow 2).const_mul 3) (by positivity)
  rw [hder.deriv]
  field_simp
  ring

end StrainInACoherentDotWith
